import Mathlib

/-!
# Silane balance and hydrogen release in a well-mixed PECVD chamber

Pure SiH₄ flows into a perfectly mixed chamber at fixed pressure and temperature, in the steady state. Electrons dissociate silane. The silicon of the radicals either enters a film of composition SiH_y or, through SiH₂ + SiH₄ → Si₂H₆, ends in disilane. The remaining hydrogen leaves as H₂, and pumping of radicals is neglected in the atom count.

qs is the number of disilane molecules formed per dissociation event, and xs is the silane fraction of the gas molecules in the chamber. Ds = k·nₑ·τ, with the dissociation rate constant k, the electron density nₑ and the residence time τ (molecules in the chamber divided by molecules fed per unit time). ys is the number y of hydrogen atoms per silicon atom in the film, hs = 1 − y/2, and cs = y/(1 + y) is the atomic fraction of hydrogen in the film.
-/

open Real

namespace SilaneBalanceAndHydrogenReleaseIn

/-- The left side of the silane balance hs·Ds·(1 − qs)·xs² + (1 + Ds·(1 + qs))·xs − 1 = 0 has the derivative Ds·xs·(1 − hs·xs) with respect to the disilane yield qs at fixed silane fraction xs. -/
theorem deriv_silane_balance_wrt_disilane_yield (qs hs Ds xs : ℝ) (hqs : 0 < qs) (hhs : 0 < hs) (hDs : 0 < Ds) (hxs : 0 < xs) :
    deriv (fun qs ↦ hs * Ds * (1 - qs) * xs ^ 2 + (1 + Ds * (1 + qs)) * xs - 1) qs = Ds * xs * (1 - hs * xs) := by
  have hder : HasDerivAt (fun qs ↦ hs * Ds * (1 - qs) * xs ^ 2 + (1 + Ds * (1 + qs)) * xs - 1) _ qs :=
    (((((hasDerivAt_id' _).const_sub 1).const_mul (hs * Ds)).mul_const (xs ^ 2)).fun_add (((((hasDerivAt_id' _).const_add 1).const_mul Ds).const_add 1).mul_const xs)).sub_const 1
  rw [hder.deriv]
  ring

/-- The number of H₂ molecules released per event, 2 − qs − ys·(1 − qs)/2, divided by the 1 − qs silicon atoms deposited per event, is the sum of (4 − ys)/2 from film formation and qs/(1 − qs) from disilane formation. -/
theorem hydrogen_per_deposited_silicon_eq_film_add_disilane (qs ys : ℝ) (hqs : 0 < qs) (hys : 0 < ys) (hne : 1 - qs ≠ 0) :
    (2 - qs - ys * (1 - qs) / 2) / (1 - qs) = (4 - ys) / 2 + qs / (1 - qs) := by
  field_simp
  ring

/-- With y = cs/(1 − cs), the (4 − y)/2 molecules of H₂ that film formation releases per deposited silicon atom equal (4 − 5·cs)/(2·(1 − cs)). -/
theorem film_formation_hydrogen_in_terms_of_hydrogen_content (cs : ℝ) (hcs : 0 < cs) (hne : 1 - cs ≠ 0) (hne1 : 2 * (1 - cs) ≠ 0) :
    (4 - cs / (1 - cs)) / 2 = (4 - 5 * cs) / (2 * (1 - cs)) := by
  field_simp
  ring

end SilaneBalanceAndHydrogenReleaseIn
